import Mathlib

/-!
# Curvature of a disc with a damaged layer on one face

A free, thin circular disc of total thickness h has a damaged layer of depth d on one face. The layer wants to expand by a uniform equibiaxial strain es and has the same isotropic elastic constants as the rest. Strains and deflections are small. Balance of force and moment then gives the curvature kap = 6·es·d·(h − d)/h³, positive when the damaged face is convex; this formula is taken as the starting point. The thickness h varies while d and es stay fixed. The thickness of the undamaged remainder is s = h − d, and u is the relative deviation of h from 3d/2, so that h = (3d/2)(1 + u).
-/

open Real

namespace CurvatureOfADiscWithA

/-- The factor d³/(d + s)³, by which the curvature differs from the thin-remainder law 6·es·s/d², has the derivative −3/d with respect to the remainder thickness s at s = 0. -/
theorem thin_remainder_correction_slope (d : ℝ) (hd : 0 < d) (hne : (d + 0) ^ 3 ≠ 0) :
    deriv (fun s ↦ d ^ 3 / (d + s) ^ 3) 0 = (-3) / d := by
  have hder : HasDerivAt (fun s ↦ d ^ 3 / (d + s) ^ 3) _ 0 :=
    (hasDerivAt_const _ (d ^ 3)).fun_div (((hasDerivAt_id' _).const_add d).fun_pow 3) (by positivity)
  rw [hder.deriv]
  field_simp
  ring

/-- At fixed damage depth and strain, the logarithmic slope of the curvature with respect to the disc thickness, (h/kap)·d(kap)/dh, equals −2 + d/(h − d). -/
theorem log_slope_of_curvature_in_thickness (h d es kap : ℝ) (hh : 0 < h) (hd : 0 < d) (hes : 0 < es) (hne : kap ≠ 0)
    (hne1 : h - d ≠ 0) (ekap : kap = 6 * es * d * (h - d) / h ^ 3) :
    h * deriv (fun h ↦ 6 * es * d * (h - d) / h ^ 3) h / kap = (-2) + d / (h - d) := by
  subst ekap
  have hder : HasDerivAt (fun h ↦ 6 * es * d * (h - d) / h ^ 3) _ h :=
    (((hasDerivAt_id' _).sub_const d).const_mul (6 * es * d)).fun_div ((hasDerivAt_id' _).fun_pow 3) (by positivity)
  rw [hder.deriv]
  field_simp
  ring

/-- For a disc of thickness (3d/2)(1 + u) with u > 0, the curvature equals 8·es/(9d) times (1 + 3u)/(1 + u)³. -/
theorem curvature_relative_to_three_halves_depth (d es u : ℝ) (hd : 0 < d) (hes : 0 < es) (hu : 0 < u) :
    6 * es * d * (3 * d * (1 + u) / 2 - d) / (3 * d * (1 + u) / 2) ^ 3 = 8 * es / (9 * d) * (1 + 3 * u) / (1 + u) ^ 3 := by
  field_simp
  ring

end CurvatureOfADiscWithA
